import Mathlib

/-!
# Node voltage and leakage of two stacked transistors

Two equal n-channel transistors in series lie between ground and the supply voltage U. The bottom gate and both bodies are at ground. Both transistors carry the same subthreshold current, there is no body effect, and each drain-source voltage is well above the thermal voltage. The current then depends exponentially on the gate-source voltage plus k times the drain-source voltage. Here k is the coefficient of drain-induced barrier lowering, the fall of threshold voltage per unit rise of drain-source voltage. The subthreshold swing s is the change of gate-source voltage that changes the current tenfold at fixed drain-source voltage. The voltage of the node between the transistors is vm when the top gate is at ground, and nodeg when the top gate is at the voltage g.
-/

open Real

namespace NodeVoltageAndLeakageOfTwo

/-- With both gates at ground and the node at vm = kU/(1 + 2k), the gate-source voltage plus k times the drain-source voltage is the same for both transistors. -/
theorem node_voltage_balances_exponents (k U vm : ℝ) (hk : 0 < k) (hU : 0 < U) (evm : vm = k * U / (1 + 2 * k)) :
    k * vm = (-vm) + k * (U - vm) := by
  subst evm
  field_simp
  ring

/-- With both gates at ground, the voltage across the top transistor, U − vm, is (1 + k)/k times the voltage vm across the bottom one. -/
theorem top_drain_source_voltage_eq (k U vm : ℝ) (hk : 0 < k) (hU : 0 < U) (evm : vm = k * U / (1 + 2 * k)) :
    U - vm = (1 + k) / k * vm := by
  subst evm
  field_simp
  ring

/-- The number of decades by which the stack with grounded gates leaks less than one of its transistors alone across U, k(U − vm)/s, equals (kU/s)(1 + k)/(1 + 2k). -/
theorem leakage_reduction_decades_eq (k U s vm : ℝ) (hk : 0 < k) (hU : 0 < U) (hs : 0 < s) (evm : vm = k * U / (1 + 2 * k)) :
    k * (U - vm) / s = k * U / s * (1 + k) / (1 + 2 * k) := by
  subst evm
  field_simp
  ring

/-- Compared with a single transistor across U with its gate at ground, the top transistor loses gate drive and barrier lowering of (1 + k)vm in total. This equals the barrier lowering k(U − vm) that the bottom transistor loses. -/
theorem top_loss_eq_bottom_loss (k U vm : ℝ) (hk : 0 < k) (hU : 0 < U) (evm : vm = k * U / (1 + 2 * k)) :
    (1 + k) * vm = k * (U - vm) := by
  subst evm
  field_simp
  ring

/-- With the top gate at g and the node at nodeg = (g + kU)/(1 + 2k), the gate-source voltage plus k times the drain-source voltage is the same for both transistors. -/
theorem node_voltage_balances_exponents_for_top_gate_voltage (k U g nodeg : ℝ) (hk : 0 < k) (hU : 0 < U) (hg : 0 < g)
    (enodeg : nodeg = (g + k * U) / (1 + 2 * k)) :
    k * nodeg = g - nodeg + k * (U - nodeg) := by
  subst enodeg
  field_simp
  ring

/-- For a top gate voltage of U/2, the node voltage (g + kU)/(1 + 2k) is also U/2. -/
theorem node_at_half_supply_for_top_gate_at_half_supply (k U : ℝ) (hk : 0 < k) (hU : 0 < U) :
    (U / 2 + k * U) / (1 + 2 * k) = U / 2 := by
  field_simp

end NodeVoltageAndLeakageOfTwo
